import Mathlib

/-!
# Temperature and enthalpy dependence of the sublimation flux into vacuum

A solid film sublimes from a flat surface into vacuum. The vapour is an ideal gas of one molecular species, and the sublimation enthalpy and entropy do not depend on temperature. A constant fraction of the vapour molecules striking the surface condenses. The surface emits molecules at the same rate in vacuum as in equilibrium with the vapour, and none return. The removal flux, in molecules per unit area and time, is then proportional to exp(−a/x)/√x, where x is the absolute temperature and a is the molar sublimation enthalpy divided by the gas constant. With u = a/x, the flux is a temperature-independent constant times √u·exp(−u). Where the enthalpy appears explicitly, hh is the molar sublimation enthalpy, tt the absolute temperature and rr the gas constant. The logarithm of the flux is then −hh/(rr·tt) − ln(tt)/2 plus terms independent of hh and tt.
-/

open Real

namespace TemperatureAndEnthalpyDependenceOfThe

/-- The derivative of the logarithm of the reduced flux √u·exp(−u) with respect to u is 1/(2u) − 1 for positive u. -/
theorem log_deriv_reduced_flux (u : ℝ) (hu : 0 < u) :
    deriv (fun u ↦ log (√u * exp (-u))) u = 1 / (2 * u) - 1 := by
  have hder : HasDerivAt (fun u ↦ log (√u * exp (-u))) _ u :=
    (((hasDerivAt_id' _).sqrt (by positivity)).fun_mul (hasDerivAt_id' _).fun_neg.exp).log (by positivity)
  rw [hder.deriv]
  field_simp
  rw [Real.sq_sqrt (by positivity)]
  ring

/-- The temperature times the temperature derivative of the logarithm of exp(−a/x)/√x equals a/x − 1/2. This is the logarithmic slope of the flux against temperature. -/
theorem log_log_slope_flux_temperature (x a : ℝ) (hx : 0 < x) (ha : 0 < a) :
    x * deriv (fun x ↦ log (exp ((-a) / x) / √x)) x = a / x - 1 / 2 := by
  have hder : HasDerivAt (fun x ↦ log (exp ((-a) / x) / √x)) _ x :=
    (((hasDerivAt_const _ (-a)).fun_div (hasDerivAt_id' _) (by positivity)).exp.fun_div ((hasDerivAt_id' _).sqrt (by positivity)) (by positivity)).log (by positivity)
  rw [hder.deriv]
  field_simp
  rw [Real.sq_sqrt (by positivity)]
  ring

/-- Minus the enthalpy derivative of the log flux divided by its temperature derivative, which is the slope of temperature against enthalpy at fixed flux, equals 1/(rr·(hh/(rr·tt) − 1/2)). The temperature derivative is assumed to be nonzero. -/
theorem temperature_slope_with_enthalpy_at_fixed_flux (hh tt rr : ℝ) (hhh : 0 < hh) (htt : 0 < tt) (hrr : 0 < rr)
    (hne : deriv (fun tt ↦ (-hh) / (rr * tt) - log tt / 2) tt ≠ 0)
    (hne1 : rr * (hh / (rr * tt) - 1 / 2) ≠ 0) :
    (-deriv (fun hh ↦ (-hh) / (rr * tt) - log tt / 2) hh) / deriv (fun tt ↦ (-hh) / (rr * tt) - log tt / 2) tt = 1 / (rr * (hh / (rr * tt) - 1 / 2)) := by
  have hder1 : HasDerivAt (fun hh ↦ (-hh) / (rr * tt) - log tt / 2) _ hh :=
    ((hasDerivAt_id' _).fun_neg.div_const (rr * tt)).sub_const (log tt / 2)
  have hder2 : HasDerivAt (fun tt ↦ (-hh) / (rr * tt) - log tt / 2) _ tt :=
    ((hasDerivAt_const _ (-hh)).fun_div ((hasDerivAt_id' _).const_mul rr) (by positivity)).fun_sub (((hasDerivAt_id' _).log (by positivity)).div_const 2)
  rw [hder1.deriv, hder2.deriv]
  field_simp
  ring

end TemperatureAndEnthalpyDependenceOfThe
